import Mathlib

/-!
# Collection of electrons born at the back surface of a p-type layer with a drift field

A p-type layer of thickness d has its back surface at x = 0 and a collecting junction at x = d. A uniform built-in field drives electrons towards the junction at drift speed v, and they diffuse with coefficient D. The back surface removes them with recombination velocity S, the junction removes every electron that reaches it, and there is no recombination in the bulk.

P0 is the probability that an electron released just inside the back surface is collected at the junction. For this electron, mx is the probability density at depth x, integrated over all times. The field comes from graded doping: Nx is the acceptor density at x divided by its value at the back surface, and r is the ratio of the acceptor density at the back surface to that at the junction.
-/

open Real

namespace CollectionOfElectronsBornAtThe

/-- For the exponential doping profile Nx = exp(−x ln r/d), the drift speed −D N′/N equals D ln r/d at every depth x > 0. -/
theorem drift_speed_uniform_for_exponential_doping (x d D r Nx : ℝ) (hx : 0 < x) (hd : 0 < d) (hD : 0 < D) (hr : 0 < r)
    (eNx : Nx = exp ((-x) * log r / d)) :
    (-D) * deriv (fun x ↦ exp ((-x) * log r / d)) x / Nx = D * log r / d := by
  subst eNx
  have hder : HasDerivAt (fun x ↦ exp ((-x) * log r / d)) _ x :=
    (((hasDerivAt_id' _).fun_neg.mul_const (log r)).div_const d).exp
  rw [hder.deriv]
  field_simp

/-- The collection probability for an electron born at depth x₀, [1 + (S/v)(1 − exp(−v x₀/D))]/[1 + (S/v)(1 − exp(−v d/D))], equals P0 at x₀ = 0. -/
theorem collection_probability_at_zero_depth (d v D S P0 : ℝ) (hd : 0 < d) (hv : 0 < v) (hD : 0 < D) (hS : 0 < S)
    (hne : 1 + S / v * (1 - exp ((-v) * d / D)) ≠ 0)
    (eP0 : P0 = 1 / (1 + S / v * (1 - exp ((-v) * d / D)))) :
    (1 + S / v * (1 - exp ((-v) * 0 / D))) / (1 + S / v * (1 - exp ((-v) * d / D))) = P0 := by
  subst eP0
  norm_num

/-- For the density mx = (P0/v)(1 − exp(−v(d − x)/D)), the sum of drift and diffusion flux, v m − D dm/dx, equals P0 at every depth x > 0. -/
theorem flux_eq_collection_probability (x d v D S P0 mx : ℝ) (hx : 0 < x) (hd : 0 < d) (hv : 0 < v) (hD : 0 < D) (hS : 0 < S)
    (hne : 1 + S / v * (1 - exp ((-v) * d / D)) ≠ 0)
    (eP0 : P0 = 1 / (1 + S / v * (1 - exp ((-v) * d / D))))
    (emx : mx = P0 / v * (1 - exp ((-v) * (d - x) / D))) :
    v * mx - D * deriv (fun x ↦ 1 / (1 + S / v * (1 - exp ((-v) * d / D))) / v * (1 - exp ((-v) * (d - x) / D))) x = P0 := by
  subst emx eP0
  have hder : HasDerivAt (fun x ↦ 1 / (1 + S / v * (1 - exp ((-v) * d / D))) / v * (1 - exp ((-v) * (d - x) / D))) _ x :=
    (((((hasDerivAt_id' _).const_sub d).const_mul (-v)).div_const D).exp.const_sub 1).const_mul (1 / (1 + S / v * (1 - exp ((-v) * d / D))) / v)
  rw [hder.deriv]
  field_simp
  ring

/-- The probability of loss at the back surface, S times the time-integrated density at x = 0, and the collection probability P0 add up to 1. -/
theorem surface_loss_add_collection_eq_one (d v D S P0 : ℝ) (hd : 0 < d) (hv : 0 < v) (hD : 0 < D) (hS : 0 < S)
    (hne : 1 + S / v * (1 - exp ((-v) * d / D)) ≠ 0)
    (eP0 : P0 = 1 / (1 + S / v * (1 - exp ((-v) * d / D)))) :
    S * (1 / (1 + S / v * (1 - exp ((-v) * d / D))) / v * (1 - exp ((-v) * (d - 0) / D))) + P0 = 1 := by
  subst eP0
  grind

end CollectionOfElectronsBornAtThe
